import Mathlib

/-!
# Vibrational anharmonicity of a nearly Morse diatomic bond

A diatomic molecule vibrates in the potential V = D[y² + εy⁴ + O(y⁵)], with Morse coordinate y = 1 − exp(−a(r − rₑ)), a > 0, and equilibrium bond length rₑ. The symbol ee is ε, zero for a Morse bond; ss is s = arₑ; ll is λ = √(2Bₑ/ωₑ), assumed small, where Bₑ is the equilibrium rotational constant and ωₑ the harmonic wavenumber.

With q = (r − rₑ)/(λrₑ) and p = −i d/dq, the rotationless Hamiltonian through fourth order is hcωₑ[(p² + q²)/2 + g3·q³ + g4·q⁴]. Perturbation theory treats g3 in second order and g4 in first, giving terms ωₑ(v + ½) − ωₑxₑ(v + ½)² plus a constant, where v is the vibrational quantum number. The harmonic-oscillator values |⟨v+1|q³|v⟩|² = 9(v+1)³/8, |⟨v+3|q³|v⟩|² = (v+1)(v+2)(v+3)/8 and ⟨q⁴⟩ = 3(v + ½)²/2 + 3/8 are taken as given. The theorems verify algebraic steps.
-/

open Real

namespace VibrationalAnharmonicityOfANearlyMorse

/-- The contributions of the levels v ± 1 and v ± 3 to the second-order shift of level v by the cubic term, in units of ωₑ·g3², sum to −(15/4)(v + ½)² − 7/16. The identity holds for every real v. -/
theorem cubic_second_order_shift_sum (v : ℝ) :
    9 / 8 * (v ^ 3 - (v + 1) ^ 3) + (v * (v - 1) * (v - 2) - (v + 1) * (v + 2) * (v + 3)) / 24 = (-(15 / 4)) * (v + 1 / 2) ^ 2 - 7 / 16 := by
  ring

/-- For g3 = −sλ/2 and g4 = (7 + 12ε)s²λ²/24 with positive s and λ, the combination (15/4)·g3² − (3/2)·g4, which is the perturbative expression for ωₑxₑ/ωₑ, equals (λ²/2)s²(1 − 3ε/2). -/
theorem anharmonicity_in_morse_parameters (ss ll ee g3 g4 : ℝ) (hss : 0 < ss) (hll : 0 < ll) (eg3 : g3 = (-ss) * ll / 2)
    (eg4 : g4 = (7 + 12 * ee) * ss ^ 2 * ll ^ 2 / 24) :
    15 / 4 * g3 ^ 2 - 3 / 2 * g4 = ll ^ 2 / 2 * ss ^ 2 * (1 - 3 * ee / 2) := by
  subst eg4 eg3
  ring

end VibrationalAnharmonicityOfANearlyMorse
